import Mathlib

/-!
# Ion speed and ion flux inferred from a homogeneous rf sheath

In a homogeneous rf sheath, singly charged ions have uniform, constant density n and drift to the electrode at the Bohm speed u. A sharp electron edge moves sinusoidally and touches the electrode once per cycle.

Here w is the angular drive frequency, ep the vacuum permittivity, q the elementary charge, Aa the sheath area, J the amplitude of the displacement current (not a current density), p the mean power given to the ions in one sheath, and v the time-mean sheath voltage. All are positive.

The model gives p = 3·u·J²/(4·ep·w²·Aa) and v = 3·J²/(4·q·n·ep·w²·Aa²). From measured J, p and v one therefore infers the speed u = 4·ep·w²·Aa·p/(3·J²) and the density n = 3·J²/(4·q·ep·w²·Aa²·v). The theorems take these two expressions as given.
-/

open Real

namespace IonSpeedAndIonFluxInferred

/-- At fixed ion power, area and frequency, the derivative of the logarithm of the inferred Bohm speed with respect to the current amplitude J, multiplied by J, equals −2. -/
theorem log_sensitivity_of_inferred_speed_to_current_eq_neg_two (w ep Aa J p : ℝ) (hw : 0 < w) (hep : 0 < ep) (hAa : 0 < Aa) (hJ : 0 < J) (hp : 0 < p) :
    deriv (fun J ↦ log (4 * ep * w ^ 2 * Aa * p / (3 * J ^ 2))) J * J = -2 := by
  have hder : HasDerivAt (fun J ↦ log (4 * ep * w ^ 2 * Aa * p / (3 * J ^ 2))) _ J :=
    ((hasDerivAt_const _ (4 * ep * w ^ 2 * Aa * p)).fun_div (((hasDerivAt_id' _).fun_pow 2).const_mul 3) (by positivity)).log (by positivity)
  rw [hder.deriv]
  field_simp
  ring

/-- The inferred ion flux, the product of the inferred Bohm speed and the inferred density, equals p/(q·Aa·v), which does not contain the current amplitude J. -/
theorem current_cancels_in_inferred_ion_flux (q w ep Aa J p v : ℝ) (hq : 0 < q) (hw : 0 < w) (hep : 0 < ep) (hAa : 0 < Aa)
    (hJ : 0 < J) (hp : 0 < p) (hv : 0 < v) :
    4 * ep * w ^ 2 * Aa * p / (3 * J ^ 2) * (3 * J ^ 2 / (4 * q * ep * w ^ 2 * Aa ^ 2 * v)) = p / (q * Aa * v) := by
  field_simp

end IonSpeedAndIonFluxInferred
